import Mathlib

/-!
# Occupancy of an interface trap in two-level charge pumping

Trapezoidal gate pulses alternately fill and empty independent interface traps in an n-channel transistor. During the emission part of a pulse edge nothing is captured, and a trap's electron occupancy θ obeys dθ/dt = −eₙθ + eₚ(1 − θ), where eₙ and eₚ are its electron and hole emission rates. In the theorems, sr = eₙ + eₚ is the total emission rate, a = eₙ/sr is the electron share, so that eₙ = a·sr and eₚ = (1 − a)·sr, and t is the time since emission began.

For high-frequency operation, emission is neglected, and the gate spends equal times above threshold (electron capture) and below flat band (hole capture). Both carriers have the same constant capture time, and w is the duration of one such phase divided by this capture time. θ_H and θ_L denote the periodic occupancies after electron capture and after hole capture.
-/

open Real

namespace OccupancyOfAnInterfaceTrapIn

/-- The falling-edge occupancy θ(t) = 1 − a(1 − exp(−sr·t)) of an initially filled trap satisfies the emission equation dθ/dt = −eₙθ + eₚ(1 − θ). -/
theorem falling_edge_occupancy_solves_emission_equation (sr t a : ℝ) (hsr : 0 < sr) (ht : 0 < t) (ha : 0 < a) :
    deriv (fun t ↦ 1 - a * (1 - exp ((-sr) * t))) t = (-a) * sr * (1 - a * (1 - exp ((-sr) * t))) + (1 - a) * sr * a * (1 - exp ((-sr) * t)) := by
  have hder : HasDerivAt (fun t ↦ 1 - a * (1 - exp ((-sr) * t))) _ t :=
    ((((hasDerivAt_id' _).const_mul (-sr)).exp.const_sub 1).const_mul a).const_sub 1
  rw [hder.deriv]
  ring

/-- The rising-edge occupancy θ(t) = (1 − a)(1 − exp(−sr·t)) of an initially empty trap satisfies the emission equation dθ/dt = −eₙθ + eₚ(1 − θ). -/
theorem rising_edge_occupancy_solves_emission_equation (sr t a : ℝ) (hsr : 0 < sr) (ht : 0 < t) (ha : 0 < a) :
    deriv (fun t ↦ 1 - a - (1 - a) * exp ((-sr) * t)) t = (-a) * sr * (1 - a - (1 - a) * exp ((-sr) * t)) + (1 - a) * sr * (a + (1 - a) * exp ((-sr) * t)) := by
  have hder : HasDerivAt (fun t ↦ 1 - a - (1 - a) * exp ((-sr) * t)) _ t :=
    (((hasDerivAt_id' _).const_mul (-sr)).exp.const_mul (1 - a)).const_sub (1 - a)
  rw [hder.deriv]
  ring

/-- The occupancies θ_H = 1/(1 + exp(−w)) and θ_L = exp(−w)/(1 + exp(−w)) satisfy the relation for the electron-capture phase, θ_H = 1 − (1 − θ_L)·exp(−w). -/
theorem periodic_occupancies_satisfy_electron_capture_relation (w : ℝ) (hw : 0 < w) :
    1 / (1 + exp (-w)) = 1 - (1 - exp (-w) / (1 + exp (-w))) * exp (-w) := by
  field_simp
  ring

end OccupancyOfAnInterfaceTrapIn
